import Mathlib

/-!
# Steady solute profile and perturbation algebra for a planar solidification front

A planar solidification front advances at speed Vs into a dilute melt with far-field solute fraction Cs and diffusivity Ds. There is no melt flow or solid diffusion; the partition coefficient ks and liquidus slope −ms (ms positive) are constant. At distance z ahead of the front, the steady composition is Cs·(1+(1−ks)/ks·exp(−Vs·z/Ds)). Gc is its gradient at the front, and dTs = ms·Cs·(1−ks)/ks is the freezing range.

For a composition perturbation proportional to exp(σt+iqx−pz), with t time and x along the front, diffusion requires σ = Ds·p²−Vs·p−Ds·q². The dimensionless variables are u = p·Ds/Vs−1, Qn = q·Ds/Vs, An = Γ·Vs/(Ds·dTs) and gn = G·Ds/(Vs·dTs), where Γ is the Gibbs–Thomson coefficient and G the imposed thermal gradient. The linearised front conditions give the dispersion relation P(u) = 0, where P(u) = u²+B·u+ks·B−Qn² and B = gn+An·Qn². The profile and both relations are taken as given.
-/

open Real

namespace SteadySoluteProfileAndPerturbationAlgebra

/-- The derivative of the steady composition profile with respect to z at the front, z = 0, is Gc = −Vs·Cs·(1−ks)/(ks·Ds). -/
theorem steady_composition_gradient_at_front (Vs Ds Cs ks Gc : ℝ) (hVs : 0 < Vs) (hDs : 0 < Ds) (hCs : 0 < Cs) (hks : 0 < ks)
    (eGc : Gc = (-Vs) * Cs * (1 - ks) / (ks * Ds)) :
    deriv (fun z ↦ Cs * (1 + (1 - ks) / ks * exp ((-Vs) * z / Ds))) 0 = Gc := by
  subst eGc
  have hder : HasDerivAt (fun z ↦ Cs * (1 + (1 - ks) / ks * exp ((-Vs) * z / Ds))) _ 0 :=
    (((((hasDerivAt_id' _).const_mul (-Vs)).div_const Ds).exp.const_mul ((1 - ks) / ks)).const_add 1).const_mul Cs
  rw [hder.deriv]
  simp
  ring

/-- The liquidus slope −ms times the steady composition gradient at the front equals Vs·dTs/Ds. -/
theorem liquidus_slope_times_front_composition_gradient (Vs Ds Cs ms ks dTs : ℝ) (hVs : 0 < Vs) (hDs : 0 < Ds) (hCs : 0 < Cs) (hms : 0 < ms)
    (hks : 0 < ks) (edTs : dTs = ms * Cs * (1 - ks) / ks) :
    (-ms) * deriv (fun z ↦ Cs * (1 + (1 - ks) / ks * exp ((-Vs) * z / Ds))) 0 = Vs * dTs / Ds := by
  subst edTs
  have hder : HasDerivAt (fun z ↦ Cs * (1 + (1 - ks) / ks * exp ((-Vs) * z / Ds))) _ 0 :=
    (((((hasDerivAt_id' _).const_mul (-Vs)).div_const Ds).exp.const_mul ((1 - ks) / ks)).const_add 1).const_mul Cs
  rw [hder.deriv]
  simp
  ring

/-- With p = (1+u)·Vs/Ds and q = Qn·Vs/Ds for positive u and Qn, the growth rate Ds·p²−Vs·p−Ds·q², multiplied by the time scale Ds/Vs², equals u·(1+u)−Qn². -/
theorem diffusion_growth_rate_in_dimensionless_form (Vs Ds u Qn : ℝ) (hVs : 0 < Vs) (hDs : 0 < Ds) (hu : 0 < u) (hQn : 0 < Qn) :
    (Ds * ((1 + u) * Vs / Ds) ^ 2 - Vs * ((1 + u) * Vs / Ds) - Ds * (Qn * Vs / Ds) ^ 2) * Ds / Vs ^ 2 = u * (1 + u) - Qn ^ 2 := by
  field_simp
  ring

/-- The value of the dispersion quadratic P at u = 0 is ks·gn+(ks·An−1)·Qn². -/
theorem dispersion_quadratic_constant_term (ks Qn An gn : ℝ) (hks : 0 < ks) (hQn : 0 < Qn) (hAn : 0 < An) (hgn : 0 < gn) :
    0 ^ 2 + (gn + An * Qn ^ 2) * 0 + ks * (gn + An * Qn ^ 2) - Qn ^ 2 = ks * gn + (ks * An - 1) * Qn ^ 2 := by
  ring

end SteadySoluteProfileAndPerturbationAlgebra
